import Mathlib

/-!
# Shrinkage of a hollow NiO sphere by vacancy diffusion

A hollow NiO sphere with inner radius ri and outer radius ro shrinks as vacancies diffuse outwards through its wall. Both surfaces have the same isotropic surface energy γ and exchange no matter with a gas. Nickel and oxygen vacancies form and vanish there in pairs, in local equilibrium. Nickel vacancies are uniform; the oxygen-vacancy profile is quasi-steady, with boundary values to first order in L.

L = 2γ·Om/(k_B·T) is the capillary length, Om the volume per formula unit and Dv the diffusion coefficient of oxygen vacancies. X0, Xi and Xo are the vacant fractions of oxygen sites at a flat, the inner and the outer surface. r is the distance from the centre, and cur the number of oxygen vacancies crossing that sphere outwards per unit time. With time t, vi = dri/dt and vo = dro/dt; u = ri/ro and q = 1 + u + u².
-/

open Real

namespace ShrinkageOfAHollowNioSphere

/-- At r = ri, the oxygen-vacancy profile takes the inner boundary value Xi = X0(1 + L/ri). -/
theorem vacancy_profile_at_inner_surface (ri ro L X0 Xi : ℝ) (hri : 0 < ri) (hro : 0 < ro) (hL : 0 < L) (hX0 : 0 < X0)
    (hne : ri * (ro - ri) ≠ 0) (eXi : Xi = X0 * (1 + L / ri)) :
    X0 * (1 - L / ro) + (X0 * (1 + L / ri) - X0 * (1 - L / ro)) * ri * (ro - ri) / (ri * (ro - ri)) = Xi := by
  subst eXi
  grind

/-- At r = ro, the oxygen-vacancy profile takes the outer boundary value Xo = X0(1 − L/ro). -/
theorem vacancy_profile_at_outer_surface (ri ro L X0 Xo : ℝ) (hri : 0 < ri) (hro : 0 < ro) (hL : 0 < L) (hX0 : 0 < X0)
    (hne : ro * (ro - ri) ≠ 0) (eXo : Xo = X0 * (1 - L / ro)) :
    X0 * (1 - L / ro) + (X0 * (1 + L / ri) - X0 * (1 - L / ro)) * ri * (ro - ro) / (ro * (ro - ri)) = Xo := by
  subst eXo
  ring

/-- For the given profile, Fick's law yields the outward vacancy current 4π·Dv·X0·L(ro + ri)/(Om(ro − ri)), which does not depend on r. -/
theorem vacancy_current_through_wall (r ri ro L Dv X0 Om cur : ℝ) (hr : 0 < r) (hri : 0 < ri) (hro : 0 < ro) (hL : 0 < L)
    (hDv : 0 < Dv) (hX0 : 0 < X0) (hOm : 0 < Om) (hne : r * (ro - ri) ≠ 0)
    (hne1 : ro - ri ≠ 0)
    (ecur : cur = (-4) * π * r ^ 2 * Dv / Om * deriv (fun r ↦ X0 * (1 - L / ro) + (X0 * (1 + L / ri) - X0 * (1 - L / ro)) * ri * (ro - r) / (r * (ro - ri))) r) :
    cur = 4 * π * Dv * X0 * L / Om * (ro + ri) / (ro - ri) := by
  subst ecur
  have hder : HasDerivAt (fun r ↦ X0 * (1 - L / ro) + (X0 * (1 + L / ri) - X0 * (1 - L / ro)) * ri * (ro - r) / (r * (ro - ri))) _ r :=
    ((((hasDerivAt_id' _).const_sub ro).const_mul ((X0 * (1 + L / ri) - X0 * (1 - L / ro)) * ri)).fun_div ((hasDerivAt_id' _).mul_const (ro - ri)) hne).const_add (X0 * (1 - L / ro))
  rw [hder.deriv]
  field_simp
  ring

/-- If the void loses the volume Om for each vacancy carried by the current, the inner radius changes at the rate vi = −L·Dv·X0(ro + ri)/((ro − ri)ri²). -/
theorem inner_radius_velocity (r ri ro L Dv X0 Om cur vi : ℝ) (hr : 0 < r) (hri : 0 < ri) (hro : 0 < ro) (hL : 0 < L)
    (hDv : 0 < Dv) (hX0 : 0 < X0) (hOm : 0 < Om) (hne : r * (ro - ri) ≠ 0)
    (hne1 : (ro - ri) * ri ^ 2 ≠ 0)
    (ecur : cur = (-4) * π * r ^ 2 * Dv / Om * deriv (fun r ↦ X0 * (1 - L / ro) + (X0 * (1 + L / ri) - X0 * (1 - L / ro)) * ri * (ro - r) / (r * (ro - ri))) r)
    (evi : vi = (-Om) * cur / (4 * π * ri ^ 2)) :
    vi = (-L) * Dv * X0 * (ro + ri) / ((ro - ri) * ri ^ 2) := by
  subst evi ecur
  have hder : HasDerivAt (fun r ↦ X0 * (1 - L / ro) + (X0 * (1 + L / ri) - X0 * (1 - L / ro)) * ri * (ro - r) / (r * (ro - ri))) _ r :=
    ((((hasDerivAt_id' _).const_sub ro).const_mul ((X0 * (1 + L / ri) - X0 * (1 - L / ro)) * ri)).fun_div ((hasDerivAt_id' _).mul_const (ro - ri)) hne).const_add (X0 * (1 - L / ro))
  rw [hder.deriv]
  field_simp
  ring

/-- When the volumes inside the inner and outer surfaces both decrease at the rate Om·cur, the rate of change of ro³ − ri³, written as 3ro²·vo − 3ri²·vi, is zero. -/
theorem solid_volume_rate_eq_zero (r ri ro L Dv X0 Om cur vi vo : ℝ) (hr : 0 < r) (hri : 0 < ri) (hro : 0 < ro)
    (hL : 0 < L) (hDv : 0 < Dv) (hX0 : 0 < X0) (hOm : 0 < Om) (hne : r * (ro - ri) ≠ 0)
    (ecur : cur = (-4) * π * r ^ 2 * Dv / Om * deriv (fun r ↦ X0 * (1 - L / ro) + (X0 * (1 + L / ri) - X0 * (1 - L / ro)) * ri * (ro - r) / (r * (ro - ri))) r)
    (evi : vi = (-Om) * cur / (4 * π * ri ^ 2)) (evo : vo = (-Om) * cur / (4 * π * ro ^ 2)) :
    3 * ro ^ 2 * vo - 3 * ri ^ 2 * vi = 0 := by
  subst evo evi ecur
  have hder : HasDerivAt (fun r ↦ X0 * (1 - L / ro) + (X0 * (1 + L / ri) - X0 * (1 - L / ro)) * ri * (ro - r) / (r * (ro - ri))) _ r :=
    ((((hasDerivAt_id' _).const_sub ro).const_mul ((X0 * (1 + L / ri) - X0 * (1 - L / ro)) * ri)).fun_div ((hasDerivAt_id' _).mul_const (ro - ri)) hne).const_add (X0 * (1 - L / ro))
  rw [hder.deriv]
  field_simp
  ring

/-- Two partial fractions from the integrand for the void's lifetime, (1 − 4u)/(9q) and −(u + 2)/(3q²), have the same sum as −2(2u + 1)/(9q) and −(1 − u²)/(3q²). -/
theorem lifetime_integrand_terms_regrouped (u q : ℝ) (hu : 0 < u) (eq : q = 1 + u + u ^ 2) :
    (1 - 4 * u) / (9 * q) - (u + 2) / (3 * q ^ 2) = (-2) * (2 * u + 1) / (9 * q) - (1 - u ^ 2) / (3 * q ^ 2) := by
  subst eq
  field_simp
  ring

end ShrinkageOfAHollowNioSphere
